import Mathlib

/-!
# Nitrogen content of a titanium film evaporated in activated N₂

Titanium evaporated in activated N₂ grows a film TiNₓ. Metal atoms arrive at flux R_s, and all stick. Each buries a randomly chosen exposed metal atom with its sites and brings z_s empty sites, each holding at most one N atom. N₂ molecules arrive at flux F_s, proportional to pressure, stick with probability al_s on an empty site and fill two sites. Nitrogen neither desorbs nor enters or leaves buried sites.

With θ the occupied fraction of exposed sites, the buried composition is x = z_s·θ. Per unit area and time, the exposed layer gains 2·al_s·F_s·(1 − θ) N atoms and loses z_s·R_s·θ by burial. The deficit is δ = 1 − x/z_s. The ratio s_s is 2·al_s·F_s/(z_s·R_s), t is the time since growth began, and t0_s is the time to deposit one metal layer.
-/

open Real

namespace NitrogenContentOfATitaniumFilm

/-- At the composition x = 2·al_s·F_s·z_s/(2·al_s·F_s + z_s·R_s), the nitrogen uptake 2·al_s·F_s·(1 − x/z_s) equals the burial loss x·R_s. -/
theorem steady_composition_balances_uptake_and_burial (F_s R_s z_s al_s : ℝ) (hF_s : 0 < F_s) (hR_s : 0 < R_s) (hz_s : 0 < z_s)
    (hal_s : 0 < al_s) :
    2 * al_s * F_s * (1 - 2 * al_s * F_s * z_s / (2 * al_s * F_s + z_s * R_s) / z_s) - 2 * al_s * F_s * z_s / (2 * al_s * F_s + z_s * R_s) * R_s + 1 = 1 := by
  field_simp
  ring

/-- The steady composition can be written as z_s·s_s/(1 + s_s), with s_s = 2·al_s·F_s/(z_s·R_s). -/
theorem steady_composition_in_terms_of_flux_ratio (F_s R_s z_s al_s : ℝ) (hF_s : 0 < F_s) (hR_s : 0 < R_s) (hz_s : 0 < z_s)
    (hal_s : 0 < al_s) :
    z_s * (2 * al_s * F_s / (z_s * R_s)) / (1 + 2 * al_s * F_s / (z_s * R_s)) = 2 * al_s * F_s * z_s / (2 * al_s * F_s + z_s * R_s) := by
  field_simp
  ring

/-- The steady composition falls short of the saturated value z_s by z_s²·R_s/(2·al_s·F_s + z_s·R_s). -/
theorem steady_shortfall_from_saturation (F_s R_s z_s al_s : ℝ) (hF_s : 0 < F_s) (hR_s : 0 < R_s) (hz_s : 0 < z_s)
    (hal_s : 0 < al_s) :
    z_s - 2 * al_s * F_s * z_s / (2 * al_s * F_s + z_s * R_s) = z_s ^ 2 * R_s / (2 * al_s * F_s + z_s * R_s) := by
  field_simp
  ring

/-- At zero N₂ flux, the derivative of the steady composition with respect to F_s is 2·al_s/R_s. -/
theorem composition_slope_at_zero_nitrogen_flux (R_s z_s al_s : ℝ) (hR_s : 0 < R_s) (hz_s : 0 < z_s) (hal_s : 0 < al_s)
    (hne : 2 * al_s * 0 + z_s * R_s ≠ 0) :
    deriv (fun F_s ↦ 2 * al_s * F_s * z_s / (2 * al_s * F_s + z_s * R_s)) 0 = 2 * al_s / R_s := by
  have hder : HasDerivAt (fun F_s ↦ 2 * al_s * F_s * z_s / (2 * al_s * F_s + z_s * R_s)) _ 0 :=
    (((hasDerivAt_id' _).const_mul (2 * al_s)).mul_const z_s).fun_div (((hasDerivAt_id' _).const_mul (2 * al_s)).add_const (z_s * R_s)) (by positivity)
  rw [hder.deriv]
  field_simp
  ring

/-- The asymptote 1/s_s overestimates the steady deficit 1/(1 + s_s) by the fraction 1/s_s. -/
theorem relative_error_of_deficit_asymptote (s_s : ℝ) (hs_s : 0 < s_s) :
    1 / s_s / (1 / (1 + s_s)) - 1 = 1 / s_s := by
  field_simp
  ring

/-- The factor (1 + s_s)/(1 + 2·s_s), by which doubling the pressure multiplies the steady deficit, exceeds 1/2 by 1/(2·(1 + 2·s_s)). -/
theorem pressure_doubling_deficit_factor_exceeds_half (s_s : ℝ) (hs_s : 0 < s_s) :
    (1 + s_s) / (1 + 2 * s_s) - 1 / 2 = 1 / (2 * (1 + 2 * s_s)) := by
  field_simp
  ring

/-- For t > 0, the occupied fraction θ(t) = s_s/(1 + s_s)·(1 − exp(−t·(1 + s_s)/t0_s)) satisfies the nitrogen balance t0_s·dθ/dt = s_s − (1 + s_s)·θ. -/
theorem transient_coverage_solves_nitrogen_balance (t t0_s s_s : ℝ) (ht : 0 < t) (ht0_s : 0 < t0_s) (hs_s : 0 < s_s) :
    t0_s * deriv (fun t ↦ s_s / (1 + s_s) * (1 - exp ((-t) * (1 + s_s) / t0_s))) t = s_s - (1 + s_s) * (s_s / (1 + s_s) * (1 - exp ((-t) * (1 + s_s) / t0_s))) := by
  have hder : HasDerivAt (fun t ↦ s_s / (1 + s_s) * (1 - exp ((-t) * (1 + s_s) / t0_s))) _ t :=
    ((((hasDerivAt_id' _).fun_neg.mul_const (1 + s_s)).div_const t0_s).exp.const_sub 1).const_mul (s_s / (1 + s_s))
  rw [hder.deriv]
  field_simp
  ring

/-- The deficit δ = 2/(1 + √(1 + 4·s_s)) satisfies s_s·δ² = 1 − δ, the steady balance when sticking instead requires two neighbouring empty sites and site occupations are uncorrelated. -/
theorem pair_rule_deficit_solves_steady_balance (s_s : ℝ) (hs_s : 0 < s_s) :
    s_s * (2 / (1 + √(1 + 4 * s_s))) ^ 2 = 1 - 2 / (1 + √(1 + 4 * s_s)) := by
  grind

end NitrogenContentOfATitaniumFilm
